import Mathlib

/-!
# Free energy of X–H bond dissociation and mixing on a hydroxylated surface

A solvated species XH loses a hydrogen atom, either directly or in three steps: release of a proton, oxidation of the anion X⁻, and union of the proton and electron to form H•. The standard molar free energies are gXH for XH, gX for X, gXm for X⁻, gHp for H⁺, gH for H• and gel for the electron, which has the same reference in both steps where it appears.

On an oxide surface with identical oxygen sites, th is the fraction of sites that carry a hydrogen. The hydrogens are arranged at random, so the free energy of adding hydrogen, per mole, contains the mixing term RT log (th / (1 - th)), where log is the natural logarithm, R the gas constant and T the temperature.
-/

open Real

namespace FreeEnergyOfXHBond

/-- The free energies of the steps XH → X⁻ + H⁺, X⁻ → X + e⁻ and H⁺ + e⁻ → H• add up to the free energy of XH → X + H•. -/
theorem cycle_sum_eq_bond_dissociation_free_energy (gXH gX gXm gHp gH gel : ℝ) :
    gXm + gHp - gXH + (gX + gel - gXm) + (gH - gHp - gel) = gX + gH - gXH := by
  ring

/-- The derivative of the mixing term, in units of RT, with respect to the coverage th is 1 / (th (1 − th)). -/
theorem deriv_mixing_term_wrt_coverage (th : ℝ) (hth : 0 < th) (hne : 1 - th ≠ 0) (hne1 : th * (1 - th) ≠ 0) :
    deriv (fun th ↦ log (th / (1 - th))) th = 1 / (th * (1 - th)) := by
  have hder : HasDerivAt (fun th ↦ log (th / (1 - th))) _ th :=
    ((hasDerivAt_id' _).fun_div ((hasDerivAt_id' _).const_sub 1) hne).log (by positivity)
  rw [hder.deriv]
  field_simp
  ring

end FreeEnergyOfXHBond
